import Mathlib

/-!
# Charge transfer in a polar NdGaO₃ film on SrTiO₃

An NdGaO₃ film with alternately charged planes lies on SrTiO₃, whose planes are neutral. Electrons can move from the film's surface to the interface. The model takes a linear dielectric film without external field or charged defects. The transferred electrons and the holes they leave form sheets at the interface and the surface, and band filling costs no energy.

q is the elementary charge, A the in-plane lattice constant, e1 the absolute permittivity of the film along its normal, and tt the film thickness. Dl is the substrate's conduction band edge minus the film's valence band edge, both at the interface. tcs = 2·A²·e1·Dl/q² is the critical thickness at which transfer starts. nst = (1 − tcs/tt)/(2·A²) is, for tt > tcs, the number of transferred electrons per area at the energy minimum.
-/

open Real

namespace ChargeTransferInAPolarNdgao

/-- At the sheet density nst, the offset energy per area plus the change in the film's field energy per area equals −q²·tt·nst²/(2·e1). -/
theorem transfer_energy_at_equilibrium_sheet_density (q A e1 tt Dl tcs nst : ℝ) (hq : 0 < q) (hA : 0 < A) (he1 : 0 < e1) (htt : 0 < tt)
    (hDl : 0 < Dl) (etcs : tcs = 2 * A ^ 2 * e1 * Dl / q ^ 2)
    (enst : nst = (1 - tcs / tt) / (2 * A ^ 2)) :
    nst * Dl + ((q / (2 * A ^ 2) - q * nst) ^ 2 - (q / (2 * A ^ 2)) ^ 2) * tt / (2 * e1) = (-q ^ 2) * tt * nst ^ 2 / (2 * e1) := by
  subst enst etcs
  field_simp
  ring

/-- For a film twice as thick as the critical thickness, the sheet density is 1/(4·A²), or one electron per four in-plane cells. -/
theorem sheet_density_at_twice_critical_thickness (q A e1 Dl tcs : ℝ) (hq : 0 < q) (hA : 0 < A) (he1 : 0 < e1) (hDl : 0 < Dl)
    (etcs : tcs = 2 * A ^ 2 * e1 * Dl / q ^ 2) :
    (1 - 2 * A ^ 2 * e1 * Dl / q ^ 2 / (2 * tcs)) / (2 * A ^ 2) = 1 / (4 * A ^ 2) := by
  subst etcs
  field_simp
  ring

end ChargeTransferInAPolarNdgao
